import Mathlib

/-!
# Mode competition in a ring laser: stationary intensities and effective gains

Two laser modes with intensities x (mode 1) and y (mode 2) obey dx/dt = 2x(a1−b1·x−t12·y) and dy/dt = 2y(a2−b2·y−t21·x), with positive net gains a1, a2, self-saturation coefficients b1, b2 and cross-saturation coefficients t12, t21. The coupling constant is Cs = t12·t21/(b1·b2), the effective gains are e1 = a1−t12·a2/b2 and e2 = a2−t21·a1/b1, and xs, ys denote the two-mode stationary intensities.

For counterpropagating modes in a homogeneously broadened ring laser, with first-order saturation and no backscattering, gs is the unsaturated amplitude gain and aa the net gain before extra losses. Self-saturation is gs and cross-saturation is gs·(1+et), where et = 1/(1+Ω²T²), with beat frequency Ω and inversion lifetime T. At Ω = 0, cross-saturation is 2·gs. An extra loss dd on mode 1 lowers its net gain to aa−dd. An extra loss of ss times each mode's own intensity raises self-saturation to gs+ss.
-/

open Real

namespace ModeCompetitionInARingLaser

/-- With mode 2 dark, the derivative of dx/dt with respect to x at the single-mode intensity a1/b1 is −2·a1. A small deviation of mode 1 from this intensity thus decays at the rate 2·a1. -/
theorem lone_mode_deviation_decay_rate (a1 b1 t12 : ℝ) (ha1 : 0 < a1) (hb1 : 0 < b1) (ht12 : 0 < t12) :
    deriv (fun x ↦ 2 * x * (a1 - b1 * x - t12 * 0)) (a1 / b1) = (-2) * a1 := by
  have hder : HasDerivAt (fun x ↦ 2 * x * (a1 - b1 * x - t12 * 0)) _ (a1 / b1) :=
    ((hasDerivAt_id' _).const_mul 2).fun_mul ((((hasDerivAt_id' _).const_mul b1).const_sub a1).sub_const (t12 * 0))
  rw [hder.deriv]
  field_simp
  ring

/-- With mode 1 at its single-mode intensity a1/b1, the derivative of dy/dt with respect to y at y = 0 is 2·e2. The linear growth rate of a weak mode 2 is twice its effective gain. -/
theorem weak_mode_two_growth_rate (a1 a2 b1 b2 t21 e2 : ℝ) (ha1 : 0 < a1) (ha2 : 0 < a2) (hb1 : 0 < b1) (hb2 : 0 < b2)
    (ht21 : 0 < t21) (ee2 : e2 = a2 - t21 * a1 / b1) :
    deriv (fun y ↦ 2 * y * (a2 - b2 * y - t21 * (a1 / b1))) 0 = 2 * e2 := by
  subst ee2
  have hder : HasDerivAt (fun y ↦ 2 * y * (a2 - b2 * y - t21 * (a1 / b1))) _ 0 :=
    ((hasDerivAt_id' _).const_mul 2).fun_mul ((((hasDerivAt_id' _).const_mul b2).const_sub a2).sub_const (t21 * (a1 / b1)))
  rw [hder.deriv]
  ring

/-- With mode 2 at its single-mode intensity a2/b2, the derivative of dx/dt with respect to x at x = 0 is 2·e1. The linear growth rate of a weak mode 1 is twice its effective gain. -/
theorem weak_mode_one_growth_rate (a1 a2 b1 b2 t12 e1 : ℝ) (ha1 : 0 < a1) (ha2 : 0 < a2) (hb1 : 0 < b1) (hb2 : 0 < b2)
    (ht12 : 0 < t12) (ee1 : e1 = a1 - t12 * a2 / b2) :
    deriv (fun x ↦ 2 * x * (a1 - b1 * x - t12 * (a2 / b2))) 0 = 2 * e1 := by
  subst ee1
  have hder : HasDerivAt (fun x ↦ 2 * x * (a1 - b1 * x - t12 * (a2 / b2))) _ 0 :=
    ((hasDerivAt_id' _).const_mul 2).fun_mul ((((hasDerivAt_id' _).const_mul b1).const_sub a1).sub_const (t12 * (a2 / b2)))
  rw [hder.deriv]
  ring

/-- For Cs ≠ 1, at xs = e1/(b1·(1 − Cs)) and ys = e2/(b2·(1 − Cs)), the self- and cross-saturation terms of mode 1 add up to its net gain a1. -/
theorem two_mode_saturation_balances_gain_one (a1 a2 b1 b2 t12 t21 Cs e1 xs e2 ys : ℝ) (ha1 : 0 < a1) (ha2 : 0 < a2) (hb1 : 0 < b1)
    (hb2 : 0 < b2) (ht12 : 0 < t12) (ht21 : 0 < t21) (hne : b1 * (1 - Cs) ≠ 0)
    (hne1 : b2 * (1 - Cs) ≠ 0) (eCs : Cs = t12 * t21 / (b1 * b2))
    (ee1 : e1 = a1 - t12 * a2 / b2) (exs : xs = e1 / (b1 * (1 - Cs)))
    (ee2 : e2 = a2 - t21 * a1 / b1) (eys : ys = e2 / (b2 * (1 - Cs))) :
    b1 * xs + t12 * ys = a1 := by
  subst eys ee2 exs ee1 eCs
  grind

/-- For Cs ≠ 1, at xs = e1/(b1·(1 − Cs)) and ys = e2/(b2·(1 − Cs)), the self- and cross-saturation terms of mode 2 add up to its net gain a2. -/
theorem two_mode_saturation_balances_gain_two (a1 a2 b1 b2 t12 t21 Cs e1 xs e2 ys : ℝ) (ha1 : 0 < a1) (ha2 : 0 < a2) (hb1 : 0 < b1)
    (hb2 : 0 < b2) (ht12 : 0 < t12) (ht21 : 0 < t21) (hne : b1 * (1 - Cs) ≠ 0)
    (hne1 : b2 * (1 - Cs) ≠ 0) (eCs : Cs = t12 * t21 / (b1 * b2))
    (ee1 : e1 = a1 - t12 * a2 / b2) (exs : xs = e1 / (b1 * (1 - Cs)))
    (ee2 : e2 = a2 - t21 * a1 / b1) (eys : ys = e2 / (b2 * (1 - Cs))) :
    b2 * ys + t21 * xs = a2 := by
  subst eys ee2 exs ee1 eCs
  grind

/-- In the ring with equal mode frequencies, an extra loss dd on mode 1 alone gives mode 1 the effective gain −aa − dd. -/
theorem effective_gain_one_with_one_way_loss (gs aa dd : ℝ) (hgs : 0 < gs) (haa : 0 < aa) (hdd : 0 < dd) :
    aa - dd - 2 * gs * aa / gs = (-aa) - dd := by
  field_simp
  ring

/-- In the ring with equal mode frequencies, an extra loss dd on mode 1 alone gives mode 2 the effective gain 2·dd − aa. -/
theorem effective_gain_two_with_one_way_loss (gs aa dd : ℝ) (hgs : 0 < gs) (haa : 0 < aa) (hdd : 0 < dd) :
    aa - 2 * gs * (aa - dd) / gs = 2 * dd - aa := by
  field_simp
  ring

/-- With split mode frequencies, where cross-saturation is gs·(1 + et), self-saturation is gs and both net gains are aa, the effective gain of either mode is −et·aa. -/
theorem effective_gain_with_frequency_splitting (gs aa et : ℝ) (hgs : 0 < gs) (haa : 0 < aa) (het : 0 < et) :
    aa - gs * (1 + et) * aa / gs = (-et) * aa := by
  field_simp
  ring

/-- With the intensity-dependent loss, where self-saturation is gs + ss, cross-saturation is 2·gs and both net gains are aa, the effective gain of either mode is aa·(ss − gs)/(ss + gs). -/
theorem effective_gain_with_intensity_dependent_loss (gs aa ss : ℝ) (hgs : 0 < gs) (haa : 0 < aa) (hss : 0 < ss) :
    aa - 2 * gs * aa / (gs + ss) = aa * (ss - gs) / (ss + gs) := by
  field_simp
  ring

/-- With the intensity-dependent loss and a coupling constant 4·gs²/(gs + ss)² different from 1, the two-mode stationary intensity of each direction reduces to aa/(3·gs + ss). -/
theorem two_mode_intensity_with_intensity_dependent_loss (gs aa ss : ℝ) (hgs : 0 < gs) (haa : 0 < aa) (hss : 0 < ss)
    (hne : (gs + ss) * (1 - 4 * gs ^ 2 / (gs + ss) ^ 2) ≠ 0) :
    (aa - 2 * gs * aa / (gs + ss)) / ((gs + ss) * (1 - 4 * gs ^ 2 / (gs + ss) ^ 2)) = aa / (3 * gs + ss) := by
  grind

end ModeCompetitionInARingLaser
